import Mathlib

/-!
# Klein-Gordon normalisation: the invariant momentum measure and a cavity mode after a permittivity jump

Two situations concern the normalisation of Klein-Gordon waves.

First, with ħ = c = 1, a wave of mass ms and momentum p along z has energy Ena = √(p² + ms²). A boost along z with speed w gives momentum p′ = (p + w·Ena)/√(1 − w²) and energy E′ = (Ena + w·p)/√(1 − w²).

Second, a perfectly conducting cavity holds a uniform, lossless, nonmagnetic, nondispersive medium whose relative permittivity jumps from 1 to nn², so nn is the new refractive index. A positive-frequency mode of unit Klein-Gordon norm continues as alp·u + bet·u*, where u is the new mode, of norm +1, and its negative-frequency conjugate u* has norm −1. Continuity of the vector potential and the electric displacement gives alp = (nn + 1)/(2√nn) and bet = (nn − 1)/(2√nn), which are taken as premises.
-/

open Real

namespace KleinGordonNormalisationTheInvariantMomentum

/-- For positive momentum and mass and a boost speed 0 < w < 1, the derivative dp′/dp along the mass shell, divided by the boosted energy E′, equals 1/Ena. That is, dp′/E′ = dp/Ena. -/
theorem dp_over_energy_is_boost_invariant (p ms w Ena : ℝ) (hp : 0 < p) (hms : 0 < ms) (hw : 0 < w)
    (hne : (Ena + w * p) / √(1 - w ^ 2) ≠ 0) (hne1 : √(1 - w ^ 2) ≠ 0)
    (eEna : Ena = √(p ^ 2 + ms ^ 2)) :
    deriv (fun p ↦ (p + w * √(p ^ 2 + ms ^ 2)) / √(1 - w ^ 2)) p / ((Ena + w * p) / √(1 - w ^ 2)) = 1 / Ena := by
  subst eEna
  have hder : HasDerivAt (fun p ↦ (p + w * √(p ^ 2 + ms ^ 2)) / √(1 - w ^ 2)) _ p :=
    ((hasDerivAt_id' _).fun_add (((((hasDerivAt_id' _).fun_pow 2).add_const (ms ^ 2)).sqrt (by positivity)).const_mul w)).div_const (√(1 - w ^ 2))
  rw [hder.deriv]
  field_simp
  ring

/-- For any refractive index nn > 0, the positive- and negative-frequency coefficients after the permittivity jump satisfy alp² − bet² = 1, the norm of the mode before the jump. -/
theorem permittivity_jump_coefficients_preserve_norm (nn alp bet : ℝ) (hnn : 0 < nn) (ealp : alp = (nn + 1) / (2 * √nn))
    (ebet : bet = (nn - 1) / (2 * √nn)) :
    alp ^ 2 - bet ^ 2 = 1 := by
  subst ebet ealp
  field_simp
  rw [Real.sq_sqrt (by positivity)]
  ring

end KleinGordonNormalisationTheInvariantMomentum
